import Mathlib

/-!
# Bending and capillary pull of two clamped oxide tiers

Two identical thin, linearly elastic oxide tiers are separated by a liquid-filled slot and clamped along parallel pillar rows. Each bends towards the slot under a uniform pressure difference p, gas minus liquid. The deflection at distance x from one row is taken as p·x²·(L − x)²/(24·D), where L is the clear distance between rows and D = Y·t³/(12·(1 − nu²)) is the bending rigidity of one tier. Here t is the tier thickness, Y Young's modulus and nu the Poisson ratio. The stiffness kk is the uniform pressure per unit midspan deflection of one tier. The undeformed slot has height g, and the liquid has surface tension sg and a contact angle with cosine C. The capillary pull is that between parallel plates, 2·sg·C divided by the gap.
-/

open Real

namespace BendingAndCapillaryPullOfTwo

/-- The slope of the deflection profile vanishes at the pillar row x = 0. -/
theorem deflection_slope_zero_at_first_clamp (L D p : ℝ) (hL : 0 < L) (hD : 0 < D) (hp : 0 < p) :
    deriv (fun x ↦ p * x ^ 2 * (L - x) ^ 2 / (24 * D)) 0 = 0 := by
  have hder : HasDerivAt (fun x ↦ p * x ^ 2 * (L - x) ^ 2 / (24 * D)) _ 0 :=
    ((((hasDerivAt_id' _).fun_pow 2).const_mul p).fun_mul (((hasDerivAt_id' _).const_sub L).fun_pow 2)).div_const (24 * D)
  rw [hder.deriv]
  ring

/-- The slope of the deflection profile vanishes at the pillar row x = L. -/
theorem deflection_slope_zero_at_second_clamp (L D p : ℝ) (hL : 0 < L) (hD : 0 < D) (hp : 0 < p) :
    deriv (fun x ↦ p * x ^ 2 * (L - x) ^ 2 / (24 * D)) L = 0 := by
  have hder : HasDerivAt (fun x ↦ p * x ^ 2 * (L - x) ^ 2 / (24 * D)) _ L :=
    ((((hasDerivAt_id' _).fun_pow 2).const_mul p).fun_mul (((hasDerivAt_id' _).const_sub L).fun_pow 2)).div_const (24 * D)
  rw [hder.deriv]
  ring

/-- The deflection profile has the value p/kk at midspan, x = L/2, with kk = 32·Y·t³/((1 − nu²)·L⁴). -/
theorem midspan_deflection_eq_pressure_div_stiffness (L p t Y nu kk : ℝ) (hL : 0 < L) (hp : 0 < p) (ht : 0 < t) (hY : 0 < Y) (hnu : 0 < nu)
    (hne : (1 - nu ^ 2) * L ^ 4 ≠ 0) (hne1 : 24 * (Y * t ^ 3 / (12 * (1 - nu ^ 2))) ≠ 0)
    (hne2 : 12 * (1 - nu ^ 2) ≠ 0) (hne3 : kk ≠ 0)
    (ekk : kk = 32 * Y * t ^ 3 / ((1 - nu ^ 2) * L ^ 4)) :
    p * (L / 2) ^ 2 * (L - L / 2) ^ 2 / (24 * (Y * t ^ 3 / (12 * (1 - nu ^ 2)))) = p / kk := by
  subst ekk
  field_simp
  ring

/-- The ratio of the capillary pull at the undeformed gap, 2·sg·C/g, to the pressure kk·g/2 that would deflect each tier by g/2 at midspan equals (1 − nu²)·sg·C·L⁴/(8·Y·t³·g²), given kk = 32·Y·t³/((1 − nu²)·L⁴). -/
theorem capillary_to_elastic_pressure_ratio_in_tier_parameters (L t Y g sg C nu kk : ℝ) (hL : 0 < L) (ht : 0 < t) (hY : 0 < Y) (hg : 0 < g)
    (hsg : 0 < sg) (hC : 0 < C) (hnu : 0 < nu) (hne : (1 - nu ^ 2) * L ^ 4 ≠ 0)
    (hne1 : kk * g ^ 2 ≠ 0) (ekk : kk = 32 * Y * t ^ 3 / ((1 - nu ^ 2) * L ^ 4)) :
    4 * sg * C / (kk * g ^ 2) = (1 - nu ^ 2) * sg * C * L ^ 4 / (8 * Y * t ^ 3 * g ^ 2) := by
  subst ekk
  field_simp
  ring

end BendingAndCapillaryPullOfTwo
